import Mathlib

/-!
# Pairing of vacancies in competition with sinks and traps

Single vacancies (concentration V, initially V₀) form divacancies or are lost at sinks that do not fill up. Concentrations are uniform, divacancies are immobile and permanent and capture nothing, and there are no interstitials and no later vacancy generation. Pairing events occur at rate k₂V² per volume, and s is the first-order sink constant. Then v = V/V₀, tau = s·t with time t, and x = 2k₂V₀/s.

For steady diffusive capture by a sphere without long-range forces, a is the capture radius and r the distance from the centre.

With added immobile oxygen traps, each holding one vacancy permanently, the capture constant is k_O = k₂. Here y is the fraction of traps still free, g the initial trap concentration, q = s/k_O, Vy the vacancy concentration V at y, and B = V₀ + g + q/2.
-/

open Real

namespace PairingOfVacanciesInCompetitionWith

/-- The vacancy fraction v = exp(−tau)/(1 + x(1 − exp(−tau))) satisfies the rate equation dv/dtau = −v − x·v², with loss at sinks and loss by pairing. -/
theorem vacancy_decay_satisfies_rate_equation (x tau v : ℝ) (hx : 0 < x) (htau : 0 < tau) (hne : 1 + x * (1 - exp (-tau)) ≠ 0)
    (ev : v = exp (-tau) / (1 + x * (1 - exp (-tau)))) :
    deriv (fun tau ↦ exp (-tau) / (1 + x * (1 - exp (-tau)))) tau = (-v) - x * v ^ 2 := by
  subst ev
  have hder : HasDerivAt (fun tau ↦ exp (-tau) / (1 + x * (1 - exp (-tau)))) _ tau :=
    (hasDerivAt_id' _).fun_neg.exp.fun_div ((((hasDerivAt_id' _).fun_neg.exp.const_sub 1).const_mul x).const_add 1) hne
  rw [hder.deriv]
  field_simp

/-- At tau = 0 the expression for the vacancy fraction equals 1. -/
theorem vacancy_fraction_initially_one (x : ℝ) (hx : 0 < x) (hne : 1 + x * (1 - exp (-0)) ≠ 0) :
    exp (-0) / (1 + x * (1 - exp (-0))) = 1 := by
  norm_num

/-- The derivative with respect to tau of ln(1 + x(1 − exp(−tau)))/x, the share of initial vacancies lost to sinks, is the vacancy fraction v. -/
theorem deriv_sink_loss_eq_vacancy_fraction (x tau v : ℝ) (hx : 0 < x) (htau : 0 < tau) (hne : 1 + x * (1 - exp (-tau)) ≠ 0)
    (ev : v = exp (-tau) / (1 + x * (1 - exp (-tau)))) :
    deriv (fun tau ↦ log (1 + x * (1 - exp (-tau))) / x) tau = v := by
  subst ev
  have hder : HasDerivAt (fun tau ↦ log (1 + x * (1 - exp (-tau))) / x) _ tau :=
    (((((hasDerivAt_id' _).fun_neg.exp.const_sub 1).const_mul x).const_add 1).log hne).div_const x
  rw [hder.deriv]
  field_simp

/-- The final share of vacancies in divacancies, 1 − ln(1 + x)/x, has the derivative (ln(1 + x) − x/(1 + x))/x² with respect to x. -/
theorem deriv_final_divacancy_share (x : ℝ) (hx : 0 < x) :
    deriv (fun x ↦ 1 - log (1 + x) / x) x = (log (1 + x) - x / (1 + x)) / x ^ 2 := by
  have hder : HasDerivAt (fun x ↦ 1 - log (1 + x) / x) _ x :=
    ((((hasDerivAt_id' _).const_add 1).log (by positivity)).fun_div (hasDerivAt_id' _) (by positivity)).const_sub 1
  rw [hder.deriv]
  ring

/-- The numerator ln(1 + x) − x/(1 + x) in the slope of the final divacancy share has the derivative x/(1 + x)² with respect to x. -/
theorem deriv_numerator_of_share_slope (x : ℝ) (hx : 0 < x) :
    deriv (fun x ↦ log (1 + x) - x / (1 + x)) x = x / (1 + x) ^ 2 := by
  have hder : HasDerivAt (fun x ↦ log (1 + x) - x / (1 + x)) _ x :=
    (((hasDerivAt_id' _).const_add 1).log (by positivity)).fun_sub ((hasDerivAt_id' _).fun_div ((hasDerivAt_id' _).const_add 1) (by positivity))
  rw [hder.deriv]
  field_simp
  ring

/-- For the relative concentration profile 1 − a/r around an absorbing sphere, the spherical area 4πr² times the radial gradient equals 4πa at every distance r > 0. -/
theorem diffusive_current_independent_of_radius (r a : ℝ) (hr : 0 < r) (ha : 0 < a) :
    4 * π * r ^ 2 * deriv (fun r ↦ 1 - a / r) r = 4 * π * a := by
  have hder : HasDerivAt (fun r ↦ 1 - a / r) _ r :=
    ((hasDerivAt_const _ a).fun_div (hasDerivAt_id' _) (by positivity)).const_sub 1
  rw [hder.deriv]
  field_simp
  ring

/-- The vacancy concentration Vy = B·y² − g·y − q/2, as a function of the free trap fraction y, satisfies dVy/dy = 2Vy/y + g + q/y. -/
theorem vacancy_concentration_satisfies_trap_filling_equation (y B g q Vy : ℝ) (hy : 0 < y) (hB : 0 < B) (hg : 0 < g) (hq : 0 < q)
    (eVy : Vy = B * y ^ 2 - g * y - q / 2) :
    deriv (fun y ↦ B * y ^ 2 - g * y - q / 2) y = 2 * Vy / y + g + q / y := by
  subst eVy
  have hder : HasDerivAt (fun y ↦ B * y ^ 2 - g * y - q / 2) _ y :=
    ((((hasDerivAt_id' _).fun_pow 2).const_mul B).fun_sub ((hasDerivAt_id' _).const_mul g)).sub_const (q / 2)
  rw [hder.deriv]
  field_simp
  ring

end PairingOfVacanciesInCompetitionWith
